import Mathlib

/-!
# Passage of a transient through one stage of an AND-OR carry chain

One stage of a carry chain receives two operand bits a and b and a carry c. It forms t = a OR b and g = a AND b, and passes on the carry g OR (t AND c). The operand bits are independent, and each is 1 with probability q. A transient complements the incoming carry while the operand bits stay constant, and only logic can mask it.

The flip reaches the outgoing carry when t = 1 and g = 0, that is, when exactly one operand bit is 1. This has the passage probability 2q(1 − q). Taken separately, t = 1 has probability q(2 − q) and g = 0 has probability 1 − q².
-/

open Real

namespace PassageOfATransientThroughOne

/-- The product of the separate probabilities of t = 1 and g = 0 equals the passage probability of the stage times the factor 1 + q(1 − q)/2. -/
theorem gate_by_gate_product_eq_passage_probability_mul_factor (q : ℝ) (hq : 0 < q) :
    q * (2 - q) * (1 - q ^ 2) = 2 * q * (1 - q) * (1 + q * (1 - q) / 2) := by
  ring

/-- The passage probability of the stage equals 1/2 minus twice the square of the difference between q and 1/2. -/
theorem passage_probability_eq_half_sub_two_mul_sq (q : ℝ) (hq : 0 < q) :
    2 * q * (1 - q) = 1 / 2 - 2 * (q - 1 / 2) ^ 2 := by
  ring

end PassageOfATransientThroughOne
